import Mathlib

/-!
# Specular reflectance of an etched trench pattern: contrast and depth sensitivity

Coherent monochromatic light of vacuum wavelength L falls at normal incidence on a wafer with parallel trenches, in a gas of refractive index 1. The mask top and the trench floor are flat, and the floor lies at depth d below the mask top. The trenches cover the area fraction f. The real, constant amplitude reflection coefficients are u at the floor and v at the mask. Reflection is local, without sidewall effects, and only the specular wave is detected. Its reflectance is R = f²u² + (1 − f)²v² + 2f(1 − f)uv cos(4πd/L). The weights a = f|u| and b = (1 − f)|v| give the largest reflectance (a + b)² and the smallest (a − b)² as d varies. The contrast is the difference of these two extremes divided by their sum.
-/

open Real

namespace SpecularReflectanceOfAnEtchedTrench

/-- For the extreme reflectances (a + b)² and (a − b)², the difference divided by the sum equals 2ab/(a² + b²). -/
theorem contrast_from_reflectance_extremes (a b : ℝ) (ha : 0 < a) (hb : 0 < b) (hne : (a + b) ^ 2 + (a - b) ^ 2 ≠ 0) :
    ((a + b) ^ 2 - (a - b) ^ 2) / ((a + b) ^ 2 + (a - b) ^ 2) = 2 * a * b / (a ^ 2 + b ^ 2) := by
  field_simp
  ring

/-- The contrast 2ab/(a² + b²) differs from 1 by the squared difference of the weights divided by the sum of their squares. -/
theorem one_sub_contrast_eq (a b : ℝ) (ha : 0 < a) (hb : 0 < b) :
    1 - 2 * a * b / (a ^ 2 + b ^ 2) = (a - b) ^ 2 / (a ^ 2 + b ^ 2) := by
  field_simp
  ring

/-- The derivative of the specular reflectance with respect to the depth d is −(8π/L) f(1 − f)uv sin(4πd/L). -/
theorem deriv_reflectance_wrt_depth (f d L u v : ℝ) (hf : 0 < f) (hd : 0 < d) (hL : 0 < L) :
    deriv (fun d ↦ f ^ 2 * u ^ 2 + (1 - f) ^ 2 * v ^ 2 + 2 * f * (1 - f) * u * v * cos (4 * π * d / L)) d = (-8) * π / L * f * (1 - f) * u * v * sin (4 * π * d / L) := by
  have hder : HasDerivAt (fun d ↦ f ^ 2 * u ^ 2 + (1 - f) ^ 2 * v ^ 2 + 2 * f * (1 - f) * u * v * cos (4 * π * d / L)) _ d :=
    ((((hasDerivAt_id' _).const_mul (4 * π)).div_const L).cos.const_mul (2 * f * (1 - f) * u * v)).const_add (f ^ 2 * u ^ 2 + (1 - f) ^ 2 * v ^ 2)
  rw [hder.deriv]
  ring

end SpecularReflectanceOfAnEtchedTrench
